import Mathlib

/-!
# Ion-energy droop at a wafer pulsed through a blocking capacitor

A supply of voltage V drives a wafer through a blocking capacitor of capacitance Cc per wafer area. The plasma is at zero potential and the wafer at −U, floating at U = Uf. Sheath capacitance per area Cs and ion current density Jj are constant. Electrons are Boltzmann-distributed with temperature th in volts. Ions of charge q arrive with energy qU. The wafer's charge per area is −Cc·(U+V)−Cs·U. A supply step from 0 to −Vs starts the pulse at U = Ustart; t is the time since then. With y = (U−Uf)/th, τ = Jj·t/((Cc+Cs)·th) and dimensionless ramp rate p = −(Cc/Jj)·dV/dt, charge balance gives dy/dτ = p−1+exp(−y), with initial value y0. For a flat pulse (p = 0) with negligible electron current, U falls linearly by Jj·t/(Cc+Cs). The variable x is Cs/Cc or Cc/Cs, as stated.
-/

open Real

namespace IonEnergyDroopAtAWafer

/-- With Ustart = Uf + Vs·Cc/(Cc+Cs), the wafer's charge per area just after the supply step to −Vs equals its charge per area in the floating state before the step. -/
theorem voltage_step_conserves_wafer_charge (Cc Cs Vs Uf Ustart : ℝ) (hCc : 0 < Cc) (hCs : 0 < Cs) (hVs : 0 < Vs) (hUf : 0 < Uf)
    (eUstart : Ustart = Uf + Vs * Cc / (Cc + Cs)) :
    (-Cc) * (Ustart - Vs) - Cs * Ustart = (-Cc) * Uf - Cs * Uf := by
  subst eUstart
  field_simp
  ring

/-- For a positive ramp rate p ≠ 1 and y0 > 0, the constant-ramp expression y = ln[exp(y0+(p−1)τ) + (exp((p−1)τ)−1)/(p−1)] takes the value y0 at τ = 0. -/
theorem constant_ramp_formula_starts_at_y0 (y0 p : ℝ) (hy0 : 0 < y0) (hp : 0 < p) (hne : p - 1 ≠ 0) :
    log (exp (y0 + (p - 1) * 0) + (exp ((p - 1) * 0) - 1) / (p - 1)) = y0 := by
  norm_num

/-- At the crossover time t = Cc·Vs/Jj, the dimensionless time τ equals the initial dimensionless excess voltage (Ustart−Uf)/th, where Ustart = Uf + Vs·Cc/(Cc+Cs). -/
theorem scaled_crossover_time_eq_initial_excess (Cc Cs Jj th Vs Uf Ustart : ℝ) (hCc : 0 < Cc) (hCs : 0 < Cs) (hJj : 0 < Jj)
    (hth : 0 < th) (hVs : 0 < Vs) (hUf : 0 < Uf)
    (eUstart : Ustart = Uf + Vs * Cc / (Cc + Cs)) :
    Jj * (Cc * Vs / Jj) / ((Cc + Cs) * th) = (Ustart - Uf) / th := by
  subst eUstart
  field_simp
  ring

/-- Written in terms of x = Cs/Cc at fixed Cc, the linear voltage fall Jj·t/(Cc+x·Cc) has derivative −Jj·t/Cc with respect to x at x = 0. -/
theorem linear_droop_slope_at_small_sheath_capacitance (t Cc Jj : ℝ) (ht : 0 < t) (hCc : 0 < Cc) (hJj : 0 < Jj) (hne : Cc + 0 * Cc ≠ 0) :
    deriv (fun x ↦ Jj * t / (Cc + x * Cc)) 0 = (-Jj) * t / Cc := by
  have hder : HasDerivAt (fun x ↦ Jj * t / (Cc + x * Cc)) _ 0 :=
    (hasDerivAt_const _ (Jj * t)).fun_div (((hasDerivAt_id' _).mul_const Cc).const_add Cc) (by positivity)
  rw [hder.deriv]
  field_simp
  ring

/-- Written in terms of x = Cc/Cs at fixed Cs, the linear voltage fall Jj·t/(x·Cs+Cs) has derivative −Jj·t/Cs with respect to x at x = 0. -/
theorem linear_droop_slope_at_small_blocking_capacitance (t Cs Jj : ℝ) (ht : 0 < t) (hCs : 0 < Cs) (hJj : 0 < Jj) (hne : 0 * Cs + Cs ≠ 0) :
    deriv (fun x ↦ Jj * t / (x * Cs + Cs)) 0 = (-Jj) * t / Cs := by
  have hder : HasDerivAt (fun x ↦ Jj * t / (x * Cs + Cs)) _ 0 :=
    (hasDerivAt_const _ (Jj * t)).fun_div (((hasDerivAt_id' _).mul_const Cs).add_const Cs) (by positivity)
  rw [hder.deriv]
  field_simp
  ring

/-- When the sheath capacitance per area equals Cc, the linear voltage fall is half of Jj·t/Cc. -/
theorem linear_droop_halved_at_equal_capacitances (t Cc Jj : ℝ) (ht : 0 < t) (hCc : 0 < Cc) (hJj : 0 < Jj) :
    Jj * t / (Cc + Cc) = Jj * t / (2 * Cc) := by
  ring

end IonEnergyDroopAtAWafer
